import Mathlib

/-!
# Melting point depression of an amorphous semiconductor

A semiconductor at fixed pressure has crystal, amorphous and liquid phases with equal constant molar heat capacities. The crystal melts at Tms with molar enthalpy Ls; Hs and Ss are the amorphous solid's molar excess enthalpy and entropy over the crystal. At temperature T, Gibbs energies relative to the crystal are Hs − T·Ss (amorphous) and Ls(1 − T/Tms) (liquid). They cross at the amorphous melting temperature T_al; σ = Ls/Tms − Ss is the amorphous melting entropy. Annealing lowers Hs by dHs and Ss by dSs.

A uniform-temperature film with heat capacity per area C absorbs constant laser flux q and loses heat only to a semi-infinite oxide (conductivity k, volumetric heat capacity c). Here bs = √(kc)/C and rs = √λ, with λ the Laplace variable for time. The transformed temperature rise is (q/C)/(λ(λ + bs√λ)).

All variables are positive, all denominators nonzero.
-/

open Real

namespace MeltingPointDepressionOfAnAmorphous

/-- At T_al = Tms(1 − Hs/Ls)/(1 − Tms·Ss/Ls), the liquid and the amorphous solid have the same Gibbs energy. -/
theorem liquid_and_amorphous_gibbs_energies_equal_at_melting_temperature (Hs Ss Ls Tms : ℝ) (hHs : 0 < Hs) (hSs : 0 < Ss) (hLs : 0 < Ls) (hTms : 0 < Tms)
    (hne : 1 - Tms * Ss / Ls ≠ 0) :
    Ls * (1 - Tms * (1 - Hs / Ls) / (1 - Tms * Ss / Ls) / Tms) - (Hs - Tms * (1 - Hs / Ls) / (1 - Tms * Ss / Ls) * Ss) = 0 := by
  grind

/-- The melting enthalpy Ls − Hs of the amorphous solid divided by its melting entropy σ equals T_al = Tms(1 − Hs/Ls)/(1 − Tms·Ss/Ls). -/
theorem amorphous_melting_temperature_eq_enthalpy_over_entropy (Hs Ss Ls Tms : ℝ) (hHs : 0 < Hs) (hSs : 0 < Ss) (hLs : 0 < Ls) (hTms : 0 < Tms)
    (hne : Ls / Tms - Ss ≠ 0) (hne1 : 1 - Tms * Ss / Ls ≠ 0) :
    (Ls - Hs) / (Ls / Tms - Ss) = Tms * (1 - Hs / Ls) / (1 - Tms * Ss / Ls) := by
  field_simp

/-- The melting point depression Tms − T_al equals Tms(Hs − Tms·Ss)/(Ls − Tms·Ss). -/
theorem melting_point_depression_formula (Hs Ss Ls Tms : ℝ) (hHs : 0 < Hs) (hSs : 0 < Ss) (hLs : 0 < Ls) (hTms : 0 < Tms)
    (hne : 1 - Tms * Ss / Ls ≠ 0) (hne1 : Ls - Tms * Ss ≠ 0) :
    Tms - Tms * (1 - Hs / Ls) / (1 - Tms * Ss / Ls) = Tms * (Hs - Tms * Ss) / (Ls - Tms * Ss) := by
  field_simp
  ring

/-- The depression Tms − T_al equals Hs − Tms·Ss, the excess Gibbs energy of the amorphous solid at the crystal's melting point, divided by the amorphous melting entropy σ. -/
theorem melting_point_depression_eq_excess_gibbs_energy_over_melting_entropy (Hs Ss Ls Tms : ℝ) (hHs : 0 < Hs) (hSs : 0 < Ss) (hLs : 0 < Ls) (hTms : 0 < Tms)
    (hne : 1 - Tms * Ss / Ls ≠ 0) (hne1 : Ls / Tms - Ss ≠ 0) :
    Tms - Tms * (1 - Hs / Ls) / (1 - Tms * Ss / Ls) = (Hs - Tms * Ss) / (Ls / Tms - Ss) := by
  grind

/-- At T_al = (Ls − Hs)/σ, the driving force for crystallisation, Hs − T_al·Ss, equals Ls(Hs − Tms·Ss)/(Ls − Tms·Ss). -/
theorem crystallisation_driving_force_at_amorphous_melting_temperature (Hs Ss Ls Tms : ℝ) (hHs : 0 < Hs) (hSs : 0 < Ss) (hLs : 0 < Ls) (hTms : 0 < Tms)
    (hne : Ls / Tms - Ss ≠ 0) (hne1 : Ls - Tms * Ss ≠ 0) :
    Hs - (Ls - Hs) / (Ls / Tms - Ss) * Ss = Ls * (Hs - Tms * Ss) / (Ls - Tms * Ss) := by
  field_simp
  ring

/-- Lowering the excess enthalpy by dHs and the excess entropy by dSs changes the amorphous melting temperature by (dHs − T_al·dSs)/(σ + dSs), where T_al and σ are the values before the anneal. -/
theorem melting_temperature_shift_on_annealing (Hs Ss Ls Tms dHs dSs : ℝ) (hHs : 0 < Hs) (hSs : 0 < Ss) (hLs : 0 < Ls) (hTms : 0 < Tms)
    (hdHs : 0 < dHs) (hdSs : 0 < dSs) (hne : Ls / Tms - Ss + dSs ≠ 0)
    (hne1 : Ls / Tms - Ss ≠ 0) :
    (Ls - Hs + dHs) / (Ls / Tms - Ss + dSs) - (Ls - Hs) / (Ls / Tms - Ss) = (dHs - dSs * (Ls - Hs) / (Ls / Tms - Ss)) / (Ls / Tms - Ss + dSs) := by
  grind

/-- At fixed Ss, Ls and Tms, the derivative of T_al with respect to the excess enthalpy Hs is −1/σ. -/
theorem deriv_melting_temperature_wrt_excess_enthalpy (Hs Ss Ls Tms : ℝ) (hHs : 0 < Hs) (hSs : 0 < Ss) (hLs : 0 < Ls) (hTms : 0 < Tms)
    (hne : 1 - Tms * Ss / Ls ≠ 0) (hne1 : Ls / Tms - Ss ≠ 0) :
    deriv (fun Hs ↦ Tms * (1 - Hs / Ls) / (1 - Tms * Ss / Ls)) Hs = (-1) / (Ls / Tms - Ss) := by
  have hder : HasDerivAt (fun Hs ↦ Tms * (1 - Hs / Ls) / (1 - Tms * Ss / Ls)) _ Hs :=
    ((((hasDerivAt_id' _).div_const Ls).const_sub 1).const_mul Tms).div_const (1 - Tms * Ss / Ls)
  rw [hder.deriv]
  field_simp

/-- The factor 1/(λ(λ + bs√λ)) in the Laplace transform of the film's temperature rise has the partial fraction form (bs/rs³ − 1/rs² + 1/(rs(rs + bs)))/bs², with rs = √λ. -/
theorem transformed_temperature_rise_partial_fractions (bs rs : ℝ) (hbs : 0 < bs) (hrs : 0 < rs) :
    (bs / rs ^ 3 - 1 / rs ^ 2 + 1 / (rs * (rs + bs))) / bs ^ 2 = 1 / (rs ^ 2 * (rs ^ 2 + bs * rs)) := by
  field_simp
  ring

end MeltingPointDepressionOfAnAmorphous
